import Mathlib

/-!
# Backing a high-vacuum pump through a foreline

A high-vacuum pump delivers ideal gas at constant temperature into a foreline.

Foreline volume: q is the constant throughput (pressure times volume flow rate), so the constant pumping speed at the outlet, v the volume, t the time, pini the initial pressure and pft the pressure at time t.

Inlet: the speed is modelled as S₀/(1 + x²), where x is the inlet pressure divided by a fixed pressure p₀.

Long round line, steady laminar flow without wall slip: r is the distance from the axis, a the inner radius, g the pressure drop per unit length and visc the viscosity.

Remote pump behind this line: sb is the throughput divided by the tolerable foreline pressure, c0s the line's conductance with that pressure at its inlet and zero pressure at its far end, d = c0s − sb, and ss = √(1 − sb/c0s).
-/

open Real

namespace BackingAHighVacuumPumpThrough

/-- The exponential foreline pressure satisfies the gas balance: volume times the rate of change of pressure equals the throughput entering minus the throughput pumped away. -/
theorem foreline_pressure_satisfies_gas_balance (q so v t pini pft : ℝ) (hq : 0 < q) (hso : 0 < so) (hv : 0 < v) (ht : 0 < t)
    (hpini : 0 < pini) (epft : pft = q / so + (pini - q / so) * exp ((-so) * t / v)) :
    v * deriv (fun t ↦ q / so + (pini - q / so) * exp ((-so) * t / v)) t = q - so * pft := by
  subst epft
  have hder : HasDerivAt (fun t ↦ q / so + (pini - q / so) * exp ((-so) * t / v)) _ t :=
    ((((hasDerivAt_id' _).const_mul (-so)).div_const v).exp.const_mul (pini - q / so)).const_add (q / so)
  rw [hder.deriv]
  field_simp
  ring

/-- At time zero the exponential expression for the foreline pressure equals the initial pressure pini. -/
theorem foreline_pressure_at_time_zero (q so v pini : ℝ) (hq : 0 < q) (hso : 0 < so) (hv : 0 < v) (hpini : 0 < pini) :
    q / so + (pini - q / so) * exp ((-so) * 0 / v) = pini := by
  norm_num

/-- The throughput in units of S₀p₀, x/(1 + x²), has the derivative (1 − x²)/(1 + x²)² with respect to the reduced inlet pressure x. -/
theorem deriv_of_reduced_throughput (x : ℝ) (hx : 0 < x) :
    deriv (fun x ↦ x / (1 + x ^ 2)) x = (1 - x ^ 2) / (1 + x ^ 2) ^ 2 := by
  have hder : HasDerivAt (fun x ↦ x / (1 + x ^ 2)) _ x :=
    (hasDerivAt_id' _).fun_div (((hasDerivAt_id' _).fun_pow 2).const_add 1) (by positivity)
  rw [hder.deriv]
  ring

/-- For the velocity profile g(a² − r²)/(4 visc), the viscous force on a gas cylinder of radius r and unit length balances the pressure force π r² g. -/
theorem parabolic_profile_balances_pressure_and_viscous_force (r a g visc : ℝ) (hr : 0 < r) (ha : 0 < a) (hg : 0 < g) (hvisc : 0 < visc) :
    (-2) * π * r * visc * deriv (fun r ↦ g * (a ^ 2 - r ^ 2) / (4 * visc)) r = π * r ^ 2 * g := by
  have hder : HasDerivAt (fun r ↦ g * (a ^ 2 - r ^ 2) / (4 * visc)) _ r :=
    ((((hasDerivAt_id' _).fun_pow 2).const_sub (a ^ 2)).const_mul g).div_const (4 * visc)
  rw [hder.deriv]
  field_simp
  ring

/-- For a line of conductance C = c0s (1 + ss), the remote pump speed sb C/(C − sb) equals sb/ss. -/
theorem remote_pump_speed_for_viscous_line_conductance (sb d c0s ss : ℝ) (hsb : 0 < sb) (hd : 0 < d) (hne : c0s * (1 + ss) - sb ≠ 0)
    (hne1 : ss ≠ 0) (ec0s : c0s = sb + d) (ess : ss = √(1 - sb / c0s)) :
    sb * c0s * (1 + ss) / (c0s * (1 + ss) - sb) = sb / ss := by
  subst ess ec0s
  grind

end BackingAHighVacuumPumpThrough
